import Mathlib

/-!
# Spin fluctuations on the critical isotherm of an itinerant ferromagnet

An itinerant ferromagnet at its Curie temperature T_c has relaxational spin fluctuations, and its total local spin amplitude does not depend on the field. The reduced inverse susceptibility is 1/(2k_B·T_A·χ), with χ the static uniform susceptibility of the spin per site and T_A a temperature constant.

In the first theorem, w is this quantity for one spin component, x is the wave vector divided by its largest value, and a is the zero-point cutoff energy divided by 2πk_B·T₀, where T₀ sets the spectral width. In the same unit the relaxation rate is x(w + x²).

In the second, x is the mean spin per site σ, and a is the coefficient in the transverse reduced inverse susceptibility y = aσ⁴. The longitudinal one is d(σy)/dσ.

In the third, v = √y/(Kσ²) with K = 4T_A/(3πT_c), and to leading order d(v²)/d(ln σ) = (1 − 2v)² − 5v².
-/

open Real

namespace SpinFluctuationsOnTheCriticalIsotherm

/-- The derivative of the zero-point logarithm ½ ln(1 + a²/(x(w + x²))²) with respect to the reduced inverse susceptibility w is −a²/((w + x²)(a² + (x(w + x²))²)). -/
theorem deriv_zero_point_logarithm_wrt_inverse_susceptibility (x w a : ℝ) (hx : 0 < x) (hw : 0 < w) (ha : 0 < a) :
    deriv (fun w ↦ log (1 + a ^ 2 / (x * (w + x ^ 2)) ^ 2) / 2) w = (-a ^ 2) / ((w + x ^ 2) * (a ^ 2 + (x * (w + x ^ 2)) ^ 2)) := by
  have hder : HasDerivAt (fun w ↦ log (1 + a ^ 2 / (x * (w + x ^ 2)) ^ 2) / 2) _ w :=
    ((((hasDerivAt_const _ (a ^ 2)).fun_div ((((hasDerivAt_id' _).add_const (x ^ 2)).const_mul x).fun_pow 2) (by positivity)).const_add 1).log (by positivity)).div_const 2
  rw [hder.deriv]
  field_simp
  ring

/-- If the transverse reduced inverse susceptibility is a times the fourth power of the mean spin, the longitudinal one is five times as large. -/
theorem longitudinal_inverse_susceptibility_eq_five_times_transverse (x a : ℝ) (hx : 0 < x) (ha : 0 < a) :
    deriv (fun x ↦ x * a * x ^ 4) x = 5 * a * x ^ 4 := by
  have hder : HasDerivAt (fun x ↦ x * a * x ^ 4) _ x :=
    ((hasDerivAt_id' _).mul_const a).fun_mul ((hasDerivAt_id' _).fun_pow 4)
  rw [hder.deriv]
  ring

/-- The leading-order derivative of v² with respect to ln σ, (1 − 2v)² − 5v², equals 1 − 4v − v². -/
theorem leading_order_flow_eq_quadratic (v : ℝ) (hv : 0 < v) :
    (1 - 2 * v) ^ 2 - 5 * v ^ 2 = 1 - 4 * v - v ^ 2 := by
  ring

end SpinFluctuationsOnTheCriticalIsotherm
